import Mathlib

/-!
# Nucleation barrier of an octahedral void in a diamond lattice: continuum and bond counting

A regular octahedral void with {111} faces forms in a stress-free diamond lattice at fixed temperature and vacancy supersaturation. Here d is the cubic cell edge, mu the vacancy chemical potential (zero in flat-surface equilibrium), Fv = mu/(d³/8) the free energy gained per void volume, and g the face free energy per area. In the continuum model, a void of edge a costs 2√3·g·a² − (√2/3)·Fv·a³, peaking at the critical edge 2√6·g/Fv. In the nearest-neighbour bond model, the octahedron of order m (sites along an edge) has edge m·d/√2, m(4m² − 1)/3 vacancies and 4m² dangling bonds. Each dangling bond costs eps = √3·g·d²/4 and each vacancy gains mu, so the lattice cost is 4·eps·m² − mu·m(4m² − 1)/3. With M = 2·eps/mu, 4·eps becomes 2·mu·M; dl is the offset m − M. All variables are real, and all but dl positive.
-/

open Real

namespace NucleationBarrierOfAnOctahedralVoid

/-- At the critical edge a = 2√6·g/Fv, the surface term 2√3·g·a² of the continuum cost equals 48√3·g³/Fv². -/
theorem surface_term_at_critical_edge (g Fv : ℝ) (hg : 0 < g) (hFv : 0 < Fv) :
    2 * √3 * g * (2 * √6 * g / Fv) ^ 2 = 48 * √3 * g ^ 3 / Fv ^ 2 := by
  field_simp
  rw [Real.sq_sqrt (by positivity)]
  ring

/-- From order m to order m + 1, the vacancy count m(4m² − 1)/3 of the octahedron rises by (2m + 1)². -/
theorem vacancy_count_increment (m : ℝ) (hm : 0 < m) :
    (m + 1) * (4 * (m + 1) ^ 2 - 1) / 3 - m * (4 * m ^ 2 - 1) / 3 = (2 * m + 1) ^ 2 := by
  ring

/-- From order m to order m + 1, the lattice cost changes by 2·mu·(2m + 1)(M − m − 1/2). -/
theorem lattice_cost_increment (mu M m : ℝ) (hmu : 0 < mu) (hM : 0 < M) (hm : 0 < m) :
    2 * mu * M * (m + 1) ^ 2 - mu * (m + 1) * (4 * (m + 1) ^ 2 - 1) / 3 - (2 * mu * M * m ^ 2 - mu * m * (4 * m ^ 2 - 1) / 3) = 2 * mu * (2 * m + 1) * (M - m - 1 / 2) := by
  ring

/-- At order m = M + dl, the lattice cost equals mu·[2M³/3 + M(1 − 6·dl²)/3 + dl·(1 − 4·dl²)/3]. -/
theorem lattice_cost_expanded_in_offset (mu M dl : ℝ) (hmu : 0 < mu) (hM : 0 < M) :
    2 * mu * M * (M + dl) ^ 2 - mu * (M + dl) * (4 * (M + dl) ^ 2 - 1) / 3 = mu * (2 * M ^ 3 / 3 + M * (1 - 6 * dl ^ 2) / 3 + dl * (1 - 4 * dl ^ 2) / 3) := by
  ring

/-- At order m = M + dl, the lattice cost equals (2/3)·mu·M³·(1 + r), where r = (1 − 6·dl²)/(2M²) + dl·(1 − 4·dl²)/(2M³). -/
theorem lattice_cost_as_leading_term_with_relative_correction (mu M dl : ℝ) (hmu : 0 < mu) (hM : 0 < M) :
    2 * mu * M * (M + dl) ^ 2 - mu * (M + dl) * (4 * (M + dl) ^ 2 - 1) / 3 = 2 / 3 * mu * M ^ 3 * (1 + (1 - 6 * dl ^ 2) / (2 * M ^ 2) + dl * (1 - 4 * dl ^ 2) / (2 * M ^ 3)) := by
  field_simp
  ring

/-- With M = 2·eps/mu, the leading term (2/3)·mu·M³ of the lattice barrier equals 16·eps³/(3·mu²). -/
theorem leading_lattice_barrier_in_dangling_bond_cost (eps mu : ℝ) (heps : 0 < eps) (hmu : 0 < mu) :
    2 / 3 * mu * (2 * eps / mu) ^ 3 = 16 * eps ^ 3 / (3 * mu ^ 2) := by
  field_simp
  ring

/-- With eps = √3·g·d²/4 and mu = Fv·d³/8, the leading term 16·eps³/(3·mu²) of the lattice barrier equals the continuum barrier 16√3·g³/Fv², whatever the cell edge d. -/
theorem leading_lattice_barrier_eq_continuum_barrier (g Fv d : ℝ) (hg : 0 < g) (hFv : 0 < Fv) (hd : 0 < d) :
    16 * (√3 * g * d ^ 2 / 4) ^ 3 / (3 * (Fv * d ^ 3 / 8) ^ 2) = 16 * √3 * g ^ 3 / Fv ^ 2 := by
  field_simp
  rw [Real.sq_sqrt (by positivity)]
  ring

/-- The cost of 4m² dangling bonds at √3·g·d²/4 each equals the continuum surface term 2√3·g·a² at the edge a = m·d/√2. -/
theorem dangling_bond_cost_eq_surface_term (g d m : ℝ) (hg : 0 < g) (hd : 0 < d) (hm : 0 < m) :
    4 * m ^ 2 * √3 * g * d ^ 2 / 4 = 2 * √3 * g * (m * d / √2) ^ 2 := by
  grind

/-- With eps = √3·g·d²/4 and mu = Fv·d³/8, the lattice cost at order m equals the continuum cost at the edge m·d/√2 plus m·Fv·d³/24, that is, plus m·mu/3. -/
theorem lattice_cost_eq_continuum_cost_plus_linear_term (g Fv d m : ℝ) (hg : 0 < g) (hFv : 0 < Fv) (hd : 0 < d) (hm : 0 < m) :
    4 * (√3 * g * d ^ 2 / 4) * m ^ 2 - Fv * d ^ 3 / 8 * m * (4 * m ^ 2 - 1) / 3 = 2 * √3 * g * (m * d / √2) ^ 2 - √2 * Fv * (m * d / √2) ^ 3 / 3 + m * Fv * d ^ 3 / 24 := by
  field_simp
  rw [Real.sq_sqrt (by positivity)]
  ring

end NucleationBarrierOfAnOctahedralVoid
